import Mathlib

/-!
# Jacobian of the SCF residual in a two-site Hartree model

Two sites, A (metal) and B (oxygen), have one orbital each and share one electron of each spin. The hopping matrix element is −b, and Dl is the bare site energy of A minus that of B. In the Hartree mean field, an electron on a site feels w times that site's total occupation. The input charge transfers y1 (spin up) and y2 (spin down) are each the occupation of B minus that of A. All five quantities are taken positive.

The site-energy difference is D = Dl − w(y1 + y2), and the level gap is G = √(D² + 4b²). One self-consistent field (SCF) cycle returns the charge transfer D/G for each spin; this is taken as given. The spin-up residual, output minus input, is D/G − y1. Its partial derivatives form one row of the Jacobian used in Newton's method.
-/

open Real

namespace JacobianOfTheScfResidualIn

/-- The derivative of the spin-up residual with respect to the spin-up input charge transfer y1, at fixed y2, is −(1 + 4b²w/G³). -/
theorem residual_deriv_same_spin_transfer (y1 y2 Dl w b : ℝ) (hy1 : 0 < y1) (hy2 : 0 < y2) (hDl : 0 < Dl) (hw : 0 < w) (hb : 0 < b)
    (hne : √((Dl - w * (y1 + y2)) ^ 2 + 4 * b ^ 2) ≠ 0)
    (hne1 : (√((Dl - w * (y1 + y2)) ^ 2 + 4 * b ^ 2)) ^ 3 ≠ 0) :
    deriv (fun y1 ↦ (Dl - w * (y1 + y2)) / √((Dl - w * (y1 + y2)) ^ 2 + 4 * b ^ 2) - y1) y1 = -(1 + 4 * b ^ 2 * w / (√((Dl - w * (y1 + y2)) ^ 2 + 4 * b ^ 2)) ^ 3) := by
  have hder : HasDerivAt (fun y1 ↦ (Dl - w * (y1 + y2)) / √((Dl - w * (y1 + y2)) ^ 2 + 4 * b ^ 2) - y1) _ y1 :=
    (((((hasDerivAt_id' _).add_const y2).const_mul w).const_sub Dl).fun_div (((((((hasDerivAt_id' _).add_const y2).const_mul w).const_sub Dl).fun_pow 2).add_const (4 * b ^ 2)).sqrt (by positivity)) hne).fun_sub (hasDerivAt_id' _)
  rw [hder.deriv]
  field_simp
  rw [Real.sq_sqrt (by positivity)]
  ring

/-- The derivative of the spin-up residual with respect to the spin-down input charge transfer y2, at fixed y1, is −4b²w/G³. -/
theorem residual_deriv_opposite_spin_transfer (y1 y2 Dl w b : ℝ) (hy1 : 0 < y1) (hy2 : 0 < y2) (hDl : 0 < Dl) (hw : 0 < w) (hb : 0 < b)
    (hne : √((Dl - w * (y1 + y2)) ^ 2 + 4 * b ^ 2) ≠ 0)
    (hne1 : (√((Dl - w * (y1 + y2)) ^ 2 + 4 * b ^ 2)) ^ 3 ≠ 0) :
    deriv (fun y2 ↦ (Dl - w * (y1 + y2)) / √((Dl - w * (y1 + y2)) ^ 2 + 4 * b ^ 2) - y1) y2 = (-4) * b ^ 2 * w / (√((Dl - w * (y1 + y2)) ^ 2 + 4 * b ^ 2)) ^ 3 := by
  have hder : HasDerivAt (fun y2 ↦ (Dl - w * (y1 + y2)) / √((Dl - w * (y1 + y2)) ^ 2 + 4 * b ^ 2) - y1) _ y2 :=
    (((((hasDerivAt_id' _).const_add y1).const_mul w).const_sub Dl).fun_div (((((((hasDerivAt_id' _).const_add y1).const_mul w).const_sub Dl).fun_pow 2).add_const (4 * b ^ 2)).sqrt (by positivity)) hne).sub_const y1
  rw [hder.deriv]
  field_simp
  rw [Real.sq_sqrt (by positivity)]
  ring

end JacobianOfTheScfResidualIn
